import Mathlib

/-!
# Exchange and the thickness profile of a Damon-Eshbach spin wave

A film of thickness D is magnetised in its plane. A spin wave with small wavenumber k runs in the plane, perpendicular to the magnetisation. Premises: magnetostatic fields, exchange, unpinned faces, no damping or anisotropy.

et is ωH/ωM, with ωH = γμ₀H₀ and ωM = γμ₀Ms; lam is the exchange length √(2Aex/(μ₀Ms²)), with Aex the exchange stiffness. x is the position along the film normal, measured from mid-film.

The transverse magnetisation has an out-of-plane amplitude A + s·al and an in-plane amplitude B + s·be, a quarter period apart, with s = k·exp(−kD/2). A and B are the uniform parts, al and be the odd profiles at first order in k. w0 is the frequency at k → 0 in units of ωM, kap is √(2et + 1)/lam, and fx is the value at x of the shape shared by al and be.
-/

open Real

namespace ExchangeAndTheThicknessProfileOf

/-- The odd profile x − sinh(κx)/(κ cosh(κD/2)), with κ = √(2et + 1)/lam, has zero slope at the film face x = D/2. -/
theorem odd_profile_has_zero_slope_at_film_face (D et lam : ℝ) (hD : 0 < D) (het : 0 < et) (hlam : 0 < lam) :
    deriv (fun x ↦ x - sinh (√(2 * et + 1) / lam * x) / (√(2 * et + 1) / lam * cosh (√(2 * et + 1) / lam * D / 2))) (D / 2) = 0 := by
  have hder : HasDerivAt (fun x ↦ x - sinh (√(2 * et + 1) / lam * x) / (√(2 * et + 1) / lam * cosh (√(2 * et + 1) / lam * D / 2))) _ (D / 2) :=
    (hasDerivAt_id' _).fun_sub (((hasDerivAt_id' _).const_mul (√(2 * et + 1) / lam)).sinh.div_const (√(2 * et + 1) / lam * cosh (√(2 * et + 1) / lam * D / 2)))
  rw [hder.deriv]
  field_simp
  ring

/-- For the given odd profiles al and be, the sum A·al + B·be is zero. This sum is half the coefficient of s in the sum of the squared out-of-plane and in-plane amplitudes. -/
theorem first_order_odd_part_of_squared_amplitude_vanishes (D et x lam A w0 B kap fx al be : ℝ) (hD : 0 < D) (het : 0 < et) (hx : 0 < x)
    (hlam : 0 < lam) (hA : 0 < A) (ew0 : w0 = √(et * (et + 1))) (eB : B = (et + 1) * A / w0)
    (ekap : kap = √(2 * et + 1) / lam)
    (efx : fx = x - sinh (kap * x) / (kap * cosh (kap * D / 2)))
    (eal : al = B * fx / (2 * et + 1)) (ebe : be = (-A) * fx / (2 * et + 1)) :
    A * al + B * be = 0 := by
  subst ebe eal efx ekap eB ew0
  ring

end ExchangeAndTheThicknessProfileOf
